import Mathlib

/-!
# Ripening of GaN islands: scaled radius and critical radius

GaN islands of equal shape exchange material through a uniform vapour during an anneal; they do not merge, and no new ones form. An island of radius r obeys dr/dtt = Ax(1/rcx − 1/r), where tt is the time, Ax is the constant rate coefficient and rcx is the critical radius, at which an island neither grows nor shrinks. The critical radius at tt = 0 is r0. The scaled radius of an island is u = r/rcx. With s = ln rcx as the clock, it changes at the rate du/ds = κ(1 − 1/u) − u, where κ = Ax/(rcx · drcx/dtt). The scaled state considered here has κ = 4.
-/

open Real

namespace RipeningOfGanIslandsScaledRadius

/-- For κ = 4, the rate du/ds = 4(1 − 1/u) − u of an island with scaled radius u > 0 equals −(2 − u)²/u. -/
theorem scaled_radius_rate_eq_neg_sq_div (u : ℝ) (hu : 0 < u) :
    4 * (1 - 1 / u) - u = (-(2 - u) ^ 2) / u := by
  field_simp
  ring

/-- If the critical radius follows the square-root law √(r0² + Ax·tt/2), then its product with its time derivative equals Ax/4 at every time tt > 0. -/
theorem critical_radius_mul_deriv_eq_quarter_rate_coefficient (Ax r0 tt rcx : ℝ) (hAx : 0 < Ax) (hr0 : 0 < r0) (htt : 0 < tt)
    (ercx : rcx = √(r0 ^ 2 + Ax * tt / 2)) :
    rcx * deriv (fun tt ↦ √(r0 ^ 2 + Ax * tt / 2)) tt = Ax / 4 := by
  subst ercx
  have hder : HasDerivAt (fun tt ↦ √(r0 ^ 2 + Ax * tt / 2)) _ tt :=
    ((((hasDerivAt_id' _).const_mul Ax).div_const 2).const_add (r0 ^ 2)).sqrt (by positivity)
  rw [hder.deriv]
  field_simp
  ring

end RipeningOfGanIslandsScaledRadius
